import Mathlib

/-!
# Exposure of a DNQ photoresist under a line-and-space mask

A mask of equally wide opaque lines and clear spaces, with pitch P, is imaged coherently onto a positive diazonaphthoquinone (DNQ) resist. Only diffraction orders 0 and ±1 pass the aberration-free lens, so the intensity relative to a clear mask is (1/2 + (2/π) sin(2πx/P))², with the nominal line edge at x = 0.

The DNQ molecules are immobile and convert by first-order kinetics under a local intensity Js that is constant in time. Cs is the exposure rate constant: quantum yield times absorption cross-section divided by photon energy. After time t the unconverted fraction is m = exp(−u), where u = Cs·Js·t is the dimensionless local dose. At fixed image log-slope, the magnitude of the gradient of m is proportional to u·exp(−u). Multiplying the dose by a factor k gives m = exp(−k·u). All variables in the theorems are positive.
-/

open Real

namespace ExposureOfADnqPhotoresistUnder

/-- The unconverted fraction m = exp(−Cs·Js·t) satisfies the rate law dm/dt = −Cs·Js·m. -/
theorem unconverted_fraction_obeys_first_order_rate_law (t Cs Js : ℝ) (ht : 0 < t) (hCs : 0 < Cs) (hJs : 0 < Js) :
    deriv (fun t ↦ exp ((-Cs) * Js * t)) t = (-Cs) * Js * exp ((-Cs) * Js * t) := by
  have hder : HasDerivAt (fun t ↦ exp ((-Cs) * Js * t)) _ t :=
    ((hasDerivAt_id' _).const_mul ((-Cs) * Js)).exp
  rw [hder.deriv]
  ring

/-- The dose-dependent factor u·exp(−u) of the latent-image gradient has derivative (1 − u)·exp(−u) with respect to u. -/
theorem deriv_gradient_dose_factor (u : ℝ) (hu : 0 < u) :
    deriv (fun u ↦ u * exp (-u)) u = (1 - u) * exp (-u) := by
  have hder : HasDerivAt (fun u ↦ u * exp (-u)) _ u :=
    (hasDerivAt_id' _).fun_mul (hasDerivAt_id' _).fun_neg.exp
  rw [hder.deriv]
  ring

/-- At the nominal line edge x = 0, the image intensity is one quarter of that of a clear mask. -/
theorem relative_intensity_at_line_edge_eq_quarter (P : ℝ) (hP : 0 < P) :
    (1 / 2 + 2 / π * sin (2 * π * 0 / P)) ^ 2 = 1 / 4 := by
  norm_num

/-- For m = exp(−k·u) at fixed u, the derivative with respect to the logarithm of the dose, k·dm/dk, equals m·ln m. -/
theorem log_dose_derivative_of_unconverted_fraction (k u : ℝ) (hk : 0 < k) (hu : 0 < u) :
    k * deriv (fun k ↦ exp ((-k) * u)) k = exp ((-k) * u) * log (exp ((-k) * u)) := by
  have hder : HasDerivAt (fun k ↦ exp ((-k) * u)) _ k :=
    ((hasDerivAt_id' _).fun_neg.mul_const u).exp
  rw [hder.deriv]
  simp
  ring

end ExposureOfADnqPhotoresistUnder
